import Mathlib

/-!
# Finite subgroups of SO(3): the pole counting equation and rings of poles

Let G be a finite group of N ≥ 2 proper rotations about a point. Each rotation other than the identity fixes two points of the unit sphere, its poles. The order of a pole is the order of its stabiliser in G. Counting pairs of a rotation and one of its poles gives the counting equation 2(1 − 1/N) = Σᵢ (1 − 1/nᵢ), where nᵢ is the pole order in orbit i. For three orbits, n denotes the order n₃ of the third, treated here as a positive real number.

The stabiliser of a pole p carries a unit vector q ≠ ±p around a ring at height z = p·q. With w = cos ψ, two points of the ring whose azimuths differ by ψ have the scalar product z² + (1 − z²)w.
-/

open Real

namespace FiniteSubgroupsOfSoThePole

/-- For n > 0, the pole orders (2, 2, n) satisfy the counting equation with N = 2n. -/
theorem counting_equation_holds_for_orders_two_two_n (n : ℝ) (hn : 0 < n) :
    2 * (1 - 1 / (2 * n)) = 1 - 1 / 2 + (1 - 1 / 2) + (1 - 1 / n) := by
  ring

/-- For n > 0, the pole orders (2, 3, n) satisfy the counting equation when 1/N is replaced by (6 − n)/(12n). -/
theorem counting_equation_holds_for_orders_two_three_n (n : ℝ) (hn : 0 < n) :
    2 * (1 - (6 - n) / (12 * n)) = 1 - 1 / 2 + (1 - 1 / 3) + (1 - 1 / n) := by
  field_simp
  ring

/-- For positive z and w, the scalar product z² + (1 − z²)w of two ring points minus the ring height z equals (1 − z)((1 + z)w − z). -/
theorem ring_scalar_product_minus_height_factorises (w z : ℝ) (hw : 0 < w) (hz : 0 < z) :
    z ^ 2 + (1 - z ^ 2) * w - z = (1 - z) * ((1 + z) * w - z) := by
  ring

end FiniteSubgroupsOfSoThePole
